import Mathlib

/-!
# Activation energy and stress acceleration in the generalised Eyring lifetime law

The generalised Eyring law describes how a lifetime, such as that of a dielectric under an electric field, depends on the temperature T and a stress variable st. It is taken as the premise here: lifetime = AA · T^(−aa) · exp(BB·be) · exp(−st·(CC + DD·be)). Here kk is the Boltzmann constant and be = 1/(kk·T), so T appears as 1/(kk·be). AA is the constant prefactor, and −aa is the exponent of T. BB is the coefficient of be in the logarithm of the lifetime at zero stress. −CC is the coefficient of st in that logarithm, and −DD is the coefficient of the product st·be. All these quantities are taken as positive, and log is the natural logarithm.
-/

open Real

namespace ActivationEnergyAndStressAccelerationIn

/-- The apparent activation energy, which is the derivative of the logarithm of the Eyring lifetime with respect to β = 1/(kT) at fixed stress S, equals B − D·S + a/β. -/
theorem apparent_activation_energy_of_eyring_lifetime (be st aa AA BB CC DD kk : ℝ) (hbe : 0 < be) (hst : 0 < st) (haa : 0 < aa) (hAA : 0 < AA)
    (hBB : 0 < BB) (hCC : 0 < CC) (hDD : 0 < DD) (hkk : 0 < kk) :
    deriv (fun be ↦ log AA - aa * log (1 / (kk * be)) + BB * be - st * (CC + DD * be)) be = BB - DD * st + aa / be := by
  have hder : HasDerivAt (fun be ↦ log AA - aa * log (1 / (kk * be)) + BB * be - st * (CC + DD * be)) _ be :=
    ((((((hasDerivAt_const _ 1).fun_div ((hasDerivAt_id' _).const_mul kk) (by positivity)).log (by positivity)).const_mul aa).const_sub (log AA)).fun_add ((hasDerivAt_id' _).const_mul BB)).fun_sub ((((hasDerivAt_id' _).const_mul DD).const_add CC).const_mul st)
  rw [hder.deriv]
  field_simp
  ring

/-- The stress acceleration, which is minus the derivative of the logarithm of the Eyring lifetime with respect to the stress S at fixed temperature, equals C + D·β. -/
theorem stress_acceleration_of_eyring_lifetime (be st aa AA BB CC DD kk : ℝ) (hbe : 0 < be) (hst : 0 < st) (haa : 0 < aa) (hAA : 0 < AA)
    (hBB : 0 < BB) (hCC : 0 < CC) (hDD : 0 < DD) (hkk : 0 < kk) :
    -deriv (fun st ↦ log AA - aa * log (1 / (kk * be)) + BB * be - st * (CC + DD * be)) st = CC + DD * be := by
  have hder : HasDerivAt (fun st ↦ log AA - aa * log (1 / (kk * be)) + BB * be - st * (CC + DD * be)) _ st :=
    ((hasDerivAt_id' _).mul_const (CC + DD * be)).const_sub (log AA - aa * log (1 / (kk * be)) + BB * be)
  rw [hder.deriv]
  ring

/-- In the plot of ln(lifetime · T^a) against β, the line for stress S has the slope H = B − D·S and the intercept ln A − C·S. This intercept equals ln A + (B − H)·(−C/D). -/
theorem eyring_intercept_linear_in_slope (st AA BB CC DD : ℝ) (hst : 0 < st) (hAA : 0 < AA) (hBB : 0 < BB) (hCC : 0 < CC)
    (hDD : 0 < DD) :
    log AA - CC * st = log AA + (BB - (BB - DD * st)) * ((-CC) / DD) := by
  field_simp
  ring

end ActivationEnergyAndStressAccelerationIn
